import Mathlib

/-!
# Linear coupling of a vacancy orbital to a lattice distortion

An electron orbital of a vacancy in GaAs, taken from a triplet, couples linearly to harmonic distortions of the surrounding lattice. The orbital is held fixed and contains n independent electrons. One distortion coordinate q, measured from the undistorted site, then contributes the energy k q²/2 + n g m q, with the undistorted site as zero. Here k is the stiffness of the coordinate, so that k q²/2 is the elastic energy, and g is the coupling constant, an energy per length. The dimensionless number m is the expectation value, in the occupied orbital, of the coupling matrix that belongs to q. The quantities g, k, m and n are positive real numbers.
-/

open Real

namespace LinearCouplingOfAVacancyOrbital

/-- The derivative of the energy k q²/2 + n g m q with respect to the coordinate q is zero at the displacement q = −n g m/k. -/
theorem energy_slope_zero_at_displacement (g k m n : ℝ) (hg : 0 < g) (hk : 0 < k) (hm : 0 < m) (hn : 0 < n) :
    deriv (fun q ↦ k * q ^ 2 / 2 + n * g * m * q) ((-n) * g * m / k) = 0 := by
  have hder : HasDerivAt (fun q ↦ k * q ^ 2 / 2 + n * g * m * q) _ ((-n) * g * m / k) :=
    ((((hasDerivAt_id' _).fun_pow 2).const_mul k).div_const 2).fun_add ((hasDerivAt_id' _).const_mul (n * g * m))
  rw [hder.deriv]
  grind

/-- At the displacement q = −n g m/k, the elastic and coupling energies add up to −n² g² m²/(2k). -/
theorem energy_at_displacement (g k m n : ℝ) (hg : 0 < g) (hk : 0 < k) (hm : 0 < m) (hn : 0 < n) :
    k * ((-n) * g * m / k) ^ 2 / 2 + n * g * m * ((-n) * g * m / k) = (-n ^ 2) * g ^ 2 * m ^ 2 / (2 * k) := by
  field_simp
  ring

end LinearCouplingOfAVacancyOrbital
